# The in-plane Poisson ratio of a stable planar crystal with fourfold symmetry lies strictly between −1 and 1

A sheet of crystal pulled along a direction n in its plane lengthens along n and changes its width along the perpendicular direction m. The Poisson ratio ν is minus the ratio of the second strain to the first. In an anisotropic sheet it can depend on the direction of pull, and mechanical stability alone does not keep it below 1. For a sheet whose linear compliance is unchanged by a quarter turn, as for a square lattice, stability confines ν to the open interval (−1, 1) in every direction. For in-plane elastic constants of a square-lattice monolayer taken from an electronic-structure calculation, and within linear two-dimensional elasticity, a value outside this interval means that the computed compliance is not positive definite or not fourfold invariant.

```lean
import Mathlib

open Matrix

namespace FourfoldPoisson

noncomputable section
```

## Compliance, strain and the Poisson ratio

Indices take the values 0 and 1, as in the code; the comments in the code count from 1, so their S1111 is S_0000 here. Repeated indices are summed. The compliance is an array of sixteen real numbers S_ijkl with no index symmetry built in.

```lean
/-- A real rank-four tensor on the plane. -/
abbrev Tensor4 := Fin 2 → Fin 2 → Fin 2 → Fin 2 → ℝ
```

A stress σ is a real 2×2 matrix and produces the strain ε by the linear law

    ε_ij = S_ijkl σ_kl.

```lean
/-- Strain produced by the stress `σ`: `ε_ij = S_ijkl σ_kl`. -/
def strain (S : Tensor4) (σ : Matrix (Fin 2) (Fin 2) ℝ) : Matrix (Fin 2) (Fin 2) ℝ :=
  Matrix.of fun i j => ∑ k, ∑ l, S i j k l * σ k l
```

Contracting stress with strain gives the quadratic form Q, twice the elastic energy density:

    Q(σ) = σ_ij S_ijkl σ_kl.

```lean
/-- The quadratic form `σ_ij S_ijkl σ_kl`, twice the elastic energy density. -/
def energy (S : Tensor4) (σ : Matrix (Fin 2) (Fin 2) ℝ) : ℝ :=
  ∑ i, ∑ j, σ i j * strain S σ i j
```

A tension of unit size along a unit vector n is the stress n⊗n with entries n_i n_j.

```lean
/-- Uniaxial stress `n_i n_j` along `n`. -/
def uniaxial (n : Fin 2 → ℝ) : Matrix (Fin 2) (Fin 2) ℝ := Matrix.of fun i j => n i * n j
```

The relative change of length along a unit vector m under this load is

    e(n, m) = m_i m_j S_ijkl n_k n_l.

The first argument is the load and the second the measuring direction; 1/e(n, n) is Young's modulus along n.

```lean
/-- Normal strain `m_i m_j ε_ij` along `m` under uniaxial stress along `n`. -/
def normalStrain (S : Tensor4) (n m : Fin 2 → ℝ) : ℝ :=
  ∑ i, ∑ j, m i * m j * strain S (uniaxial n) i j
```

The Poisson ratio is

    ν(n, m) = −e(n, m) / e(n, n).

```lean
/-- Poisson ratio for load `n` and direction `m`: minus transverse over axial strain. -/
def poisson (S : Tensor4) (n m : Fin 2 → ℝ) : ℝ := -normalStrain S n m / normalStrain S n n
```

## Fourfold invariance and stability

A rotation matrix R acts on each of the four indices:

    S′_ijkl = R_ia R_jb R_kc R_ld S_abcd.

```lean
/-- Tensor transformation `S'_ijkl = R_ia R_jb R_kc R_ld S_abcd`. -/
def transform (R : Matrix (Fin 2) (Fin 2) ℝ) (S : Tensor4) : Tensor4 :=
  fun i j k l => ∑ a, ∑ b, ∑ c, ∑ d, R i a * R j b * R k c * R l d * S a b c d
```

From here on R is the counterclockwise quarter turn, with R_01 = −1, R_10 = 1 and zero diagonal.

```lean
/-- Rotation of the plane by 90 degrees. -/
def rot90 : Matrix (Fin 2) (Fin 2) ℝ := !![0, -1; 1, 0]
```

A fourfold axis normal to the sheet requires S′ = S. This is assumed of the tensor and not derived from a lattice.

```lean
/-- Invariance of the tensor under the 90 degree rotation. -/
def IsFourfold (S : Tensor4) : Prop := transform rot90 S = S
```

Mechanical stability is the assumption that every nonzero symmetric stress stores positive energy, Q(σ) > 0. Antisymmetric matrices are not tested.

```lean
/-- Positive definiteness on symmetric stresses. -/
def PosDefSym (S : Tensor4) : Prop :=
  ∀ σ : Matrix (Fin 2) (Fin 2) ℝ, σ.IsSymm → σ ≠ 0 → 0 < energy S σ
```

A physical compliance also has the minor symmetries S_ijkl = S_jikl = S_ijlk, from the symmetry of strain and stress, and the major symmetry S_ijkl = S_klij, from the existence of an energy function. The bound below does not use them, so it holds in particular for tensors that have them; they are verified for the examples.

```lean
/-- The two minor symmetries and the major symmetry. -/
def HasSymmetries (S : Tensor4) : Prop :=
  ∀ i j k l, S i j k l = S j i k l ∧ S i j k l = S i j l k ∧ S i j k l = S k l i j
```

## Turning load and gauge together

The quarter turn acts as R(n_0, n_1) = (−n_1, n_0).

```lean
/-- The 90 degree rotation sends `(n₁, n₂)` to `(-n₂, n₁)`. -/
theorem rot90_mulVec (n : Fin 2 → ℝ) : rot90 *ᵥ n = ![-n 1, n 0] := by
  ext i
  fin_cases i <;> simp [rot90, Matrix.mulVec, dotProduct, Fin.sum_univ_two]
```

Let e′ be the normal strain computed from S′. Because RᵀR = 1, each factor R in S′ cancels against the R in a rotated vector:

    e′(Rn, Rm) = (Rm)_i (Rm)_j R_ia R_jb R_kc R_ld S_abcd (Rn)_k (Rn)_l
               = m_a m_b S_abcd n_c n_d = e(n, m).

With S′ = S this reads e(Rn, Rm) = e(n, m) for arbitrary vectors. In the code `key` is the displayed identity for any S, obtained by expanding all sums and closing with `ring`; the final rewrite inserts the invariance.

```lean
/-- With fourfold invariance, rotating load and measuring direction together by 90 degrees
leaves the normal strain unchanged. -/
theorem normalStrain_rot90 {S : Tensor4} (hS : IsFourfold S) (n m : Fin 2 → ℝ) :
    normalStrain S (rot90 *ᵥ n) (rot90 *ᵥ m) = normalStrain S n m := by
  have h : transform rot90 S = S := hS
  have key : normalStrain (transform rot90 S) (rot90 *ᵥ n) (rot90 *ᵥ m)
      = normalStrain S n m := by
    simp only [rot90_mulVec]
    simp [normalStrain, strain, uniaxial, transform, rot90, Fin.sum_univ_two]
    ring
  rwa [h] at key
```

## The transverse direction is ±Rn

This step is special to two dimensions. For an orthonormal pair put t = n_0 m_1 − n_1 m_0. The identity

    (n·n)(m·m) = (n·m)² + t²

gives t² = 1, that is (t − 1)(t + 1) = 0. Multiplying m_0 by n·n = 1 and using n_0 m_0 = −n_1 m_1, and likewise for m_1,

    m_0 = n_0² m_0 + n_1² m_0 = −n_0 n_1 m_1 + n_1² m_0 = −t n_1,
    m_1 = n_0² m_1 + n_1² m_1 = n_0² m_1 − n_0 n_1 m_0 = t n_0.

So m = t Rn with t = ±1. The three relations are `ht`, `h0` and `h1`, each a `linear_combination` of the orthonormality conditions, and the case split is on the sign of t.

```lean
/-- In the plane, a unit vector orthogonal to the unit vector `n` is plus or minus the
90 degree rotation of `n`. -/
theorem transverse_eq {n m : Fin 2 → ℝ} (hn : n ⬝ᵥ n = 1) (hm : m ⬝ᵥ m = 1)
    (hd : n ⬝ᵥ m = 0) : m = rot90 *ᵥ n ∨ m = -(rot90 *ᵥ n) := by
  simp only [dotProduct, Fin.sum_univ_two] at hn hm hd
  -- the determinant t of the pair has t² = 1, and m = t R n
  have ht : (n 0 * m 1 - n 1 * m 0 - 1) * (n 0 * m 1 - n 1 * m 0 + 1) = 0 := by
    linear_combination (m 0 * m 0 + m 1 * m 1) * hn + hm - (n 0 * m 0 + n 1 * m 1) * hd
  have h0 : m 0 = -(n 0 * m 1 - n 1 * m 0) * n 1 := by
    linear_combination -m 0 * hn + n 0 * hd
  have h1 : m 1 = (n 0 * m 1 - n 1 * m 0) * n 0 := by
    linear_combination -m 1 * hn + n 1 * hd
  rw [rot90_mulVec]
  rcases mul_eq_zero.mp ht with ht | ht
  · left
    have a0 : m 0 = -n 1 := by linear_combination h0 - n 1 * ht
    have a1 : m 1 = n 0 := by linear_combination h1 + n 0 * ht
    ext i
    fin_cases i <;> simp [a0, a1]
  · right
    have a0 : m 0 = n 1 := by linear_combination h0 - n 1 * ht
    have a1 : m 1 = -n 0 := by linear_combination h1 + n 0 * ht
    ext i
    fin_cases i <;> simp [a0, a1]
```

## Exchanging the two directions

The function e is quadratic in each argument and so ignores the sign of either (`negL`, `negR`). It is enough to treat m = Rn. Invariance applied to the pairs (n, n) and (n, Rn), with RRn = −n (`hRR`), gives

    e(Rn, Rn) = e(n, n),
    e(Rn, n) = e(Rn, −n) = e(Rn, RRn) = e(n, Rn).

Hence e(m, m) = e(n, n) and e(m, n) = e(n, m). The second equality is what the major symmetry would supply in a general crystal; here the rotation supplies it.

```lean
/-- With fourfold invariance and an orthonormal pair `n, m`, the axial strains for loads `n`
and `m` agree, and so do the two transverse strains. -/
theorem normalStrain_swap {S : Tensor4} (hS : IsFourfold S) {n m : Fin 2 → ℝ}
    (hn : n ⬝ᵥ n = 1) (hm : m ⬝ᵥ m = 1) (hd : n ⬝ᵥ m = 0) :
    normalStrain S m m = normalStrain S n n ∧ normalStrain S m n = normalStrain S n m := by
  have negL : ∀ u v, normalStrain S (-u) v = normalStrain S u v := fun u v => by
    simp [normalStrain, strain, uniaxial]
  have negR : ∀ u v, normalStrain S u (-v) = normalStrain S u v := fun u v => by
    simp [normalStrain, strain, uniaxial]
  -- two quarter turns reverse the vector
  have hRR : rot90 *ᵥ (rot90 *ᵥ n) = -n := by
    rw [rot90_mulVec n, rot90_mulVec]
    ext i
    fin_cases i <;> simp
  have h1 := normalStrain_rot90 hS n n
  have h2 := normalStrain_rot90 hS n (rot90 *ᵥ n)
  rw [hRR, negR] at h2
  rcases transverse_eq hn hm hd with h | h
  · rw [h]; exact ⟨h1, h2⟩
  · rw [h]; simp only [negL, negR]; exact ⟨h1, h2⟩
```

## Energy of a biaxial stress

For real s take σ = n⊗n + s m⊗m. It is symmetric (`hsym`), and its normal component along n is

    n_i n_j σ_ij = (n·n)² + s (n·m)² = 1,

so it is nonzero (`hne`). Stability then applies, and expanding Q term by term gives

    0 < Q(σ) = e(n, n) + s [e(n, m) + e(m, n)] + s² e(m, m).

Neither the rotation nor the length of m enters.

```lean
/-- Positivity of the energy of the biaxial stress `n n + s m m`, for unit `n` orthogonal to
`m`, written in terms of normal strains. -/
theorem biaxial_pos {S : Tensor4} (hP : PosDefSym S) {n m : Fin 2 → ℝ}
    (hn : n ⬝ᵥ n = 1) (hd : n ⬝ᵥ m = 0) (s : ℝ) :
    0 < normalStrain S n n + s * (normalStrain S n m + normalStrain S m n)
      + s ^ 2 * normalStrain S m m := by
  simp only [dotProduct, Fin.sum_univ_two] at hn hd
  have hsym : (uniaxial n + s • uniaxial m).IsSymm := Matrix.IsSymm.ext fun i j => by
    simp only [Matrix.add_apply, Matrix.smul_apply, uniaxial, Matrix.of_apply, smul_eq_mul]
    ring
  -- the normal stress along n equals one, so the stress is nonzero
  have hne : uniaxial n + s • uniaxial m ≠ 0 := fun h => by
    have e : ∀ i j, n i * n j + s * (m i * m j) = 0 := fun i j => congrFun (congrFun h i) j
    have : (1 : ℝ) = 0 := by
      linear_combination n 0 ^ 2 * e 0 0 + 2 * n 0 * n 1 * e 0 1 + n 1 ^ 2 * e 1 1
        - (n 0 * n 0 + n 1 * n 1 + 1) * hn - s * (n 0 * m 0 + n 1 * m 1) * hd
    exact one_ne_zero this
  refine (hP _ hsym hne).trans_eq ?_
  simp only [energy, normalStrain, strain, uniaxial, Matrix.add_apply, Matrix.smul_apply,
    Matrix.of_apply, smul_eq_mul, Fin.sum_univ_two]
  ring
```

## The bound

Choose s = 0, 1, −1, which are uniaxial tension, equibiaxial tension and pure shear, and use the exchange relations:

    s = 0:   e(n, n) > 0,
    s = 1:   2 e(n, n) + 2 e(n, m) > 0,
    s = −1:  2 e(n, n) − 2 e(n, m) > 0.

Dividing by the positive e(n, n), the second line is 1 − ν > 0 and the third is 1 + ν > 0. In words, `poisson_bounds` says: for every S that is positive definite on symmetric stresses (`hP`) and invariant under the quarter turn (`hS`), and every n, m with n·n = m·m = 1 and n·m = 0 (`hn`, `hm`, `hd`), the axial strain is positive and −1 < ν(n, m) < 1. The three inequalities are `p0`, `pp` and `pm`; `lt_div_iff₀` and `div_lt_iff₀` clear the denominator and `linarith` finishes. The statement concerns linear response in the plane only: finite strain and loads or strains out of the plane are not covered. For a stable three-dimensional crystal with a fourfold axis it applies when load and transverse direction are both perpendicular to that axis, with S the in-plane block of the full compliance.

```lean
/-- For a planar compliance that is positive definite on symmetric stresses and invariant
under the 90 degree rotation, and any orthonormal pair `n, m`, the axial strain is positive
and the Poisson ratio lies strictly between -1 and 1. -/
theorem poisson_bounds {S : Tensor4} (hP : PosDefSym S) (hS : IsFourfold S)
    {n m : Fin 2 → ℝ} (hn : n ⬝ᵥ n = 1) (hm : m ⬝ᵥ m = 1) (hd : n ⬝ᵥ m = 0) :
    0 < normalStrain S n n ∧ -1 < poisson S n m ∧ poisson S n m < 1 := by
  obtain ⟨h1, h2⟩ := normalStrain_swap hS hn hm hd
  -- uniaxial, equibiaxial and pure shear stresses
  have p0 := biaxial_pos hP hn hd 0
  have pp := biaxial_pos hP hn hd 1
  have pm := biaxial_pos hP hn hd (-1)
  have hpos : 0 < normalStrain S n n := by linarith
  refine ⟨hpos, ?_, ?_⟩
  · rw [poisson, lt_div_iff₀ hpos]; linarith
  · rw [poisson, div_lt_iff₀ hpos]; linarith
```

The exchange relations alone give ν(m, n) = ν(n, m), since numerators and denominators agree. Stability is not assumed here; if e(n, n) = 0, both sides are zero by Lean's convention for division and carry no physical meaning.

```lean
/-- With fourfold invariance, exchanging load and transverse direction of an orthonormal
pair leaves the Poisson ratio unchanged. -/
theorem poisson_symm {S : Tensor4} (hS : IsFourfold S) {n m : Fin 2 → ℝ}
    (hn : n ⬝ᵥ n = 1) (hm : m ⬝ᵥ m = 1) (hd : n ⬝ᵥ m = 0) :
    poisson S m n = poisson S n m := by
  obtain ⟨h1, h2⟩ := normalStrain_swap hS hn hm hd
  rw [poisson, poisson, h1, h2]
```

## A four-constant family

Take S_0000 = S_1111 = a, S_0011 = b, S_0001 = −S_1101 = c and S_0101 = d, the rest being fixed by the index symmetries. The constant c couples normal stress along the axes to shear strain.

```lean
/-- Compliance with `S1111 = S2222 = a`, `S1122 = b`, `S1112 = -S2212 = c`, `S1212 = d`. -/
def squareCompliance (a b c d : ℝ) : Tensor4 :=
  ![![![![a, c], ![c, b]], ![![c, d], ![d, -c]]],
    ![![![c, d], ![d, -c]], ![![b, -c], ![-c, a]]]]
```

The quarter turn swaps the index values 0 and 1 and contributes a factor −1 for each index 0 of S′, so the entries a, b and d keep their sign and the entries c and −c are interchanged with a sign change; the code checks all sixteen components. For symmetric σ set u = σ_00 + σ_11, v = σ_00 − σ_11, y = σ_01. Then

    Q = (a + b) u²/2 + (a − b) v²/2 + 4c v y + 4d y²,
    d Q = d(a + b)/2 · u² + [(a − b)d/2 − c²] v² + (c v + 2d y)².

The second line is `e`. If a + b > 0, d > 0 and 2c² < (a − b)d, all three terms are nonnegative. The first is positive when u ≠ 0 and the second when v ≠ 0; when u = v = 0 a nonzero σ has y ≠ 0 and the third is 4d²y² > 0. The nested `by_cases` follow this order. The three conditions are proved sufficient, which is all that the next result needs.

```lean
/-- The four-constant compliance has the index symmetries, is fourfold invariant, and is
positive definite when `a + b > 0`, `d > 0` and `2 c² < (a - b) d`. -/
theorem square_admissible {a b c d : ℝ} (hab : 0 < a + b) (hd : 0 < d)
    (hc : 2 * c ^ 2 < (a - b) * d) :
    HasSymmetries (squareCompliance a b c d) ∧ IsFourfold (squareCompliance a b c d) ∧
      PosDefSym (squareCompliance a b c d) := by
  refine ⟨fun i j k l => ?_, ?_, fun σ hs hne => ?_⟩
  · fin_cases i <;> fin_cases j <;> fin_cases k <;> fin_cases l <;> simp [squareCompliance]
  · funext i j k l
    fin_cases i <;> fin_cases j <;> fin_cases k <;> fin_cases l <;>
      simp [transform, rot90, squareCompliance, Fin.sum_univ_two]
  have hy : σ 1 0 = σ 0 1 := hs.apply 0 1
  have sqp : ∀ t : ℝ, t ≠ 0 → 0 < t ^ 2 := fun t ht => by positivity
  have hp : 0 < d * (a + b) / 2 := by positivity
  have hq : 0 < (a - b) * d / 2 - c ^ 2 := by linarith
  -- complete the square
  have e : d * energy (squareCompliance a b c d) σ
      = d * (a + b) / 2 * (σ 0 0 + σ 1 1) ^ 2
        + ((a - b) * d / 2 - c ^ 2) * (σ 0 0 - σ 1 1) ^ 2
        + (c * (σ 0 0 - σ 1 1) + 2 * d * σ 0 1) ^ 2 := by
    simp [energy, strain, squareCompliance, Fin.sum_univ_two, hy]
    ring
  refine (mul_pos_iff_of_pos_left hd).mp ?_
  rw [e]
  have t1 := mul_nonneg hp.le (sq_nonneg (σ 0 0 + σ 1 1))
  have t2 := mul_nonneg hq.le (sq_nonneg (σ 0 0 - σ 1 1))
  have t3 := sq_nonneg (c * (σ 0 0 - σ 1 1) + 2 * d * σ 0 1)
  by_cases hu : σ 0 0 + σ 1 1 = 0
  · by_cases hv : σ 0 0 - σ 1 1 = 0
    · have hx : σ 0 0 = 0 := by linarith
      have hz : σ 1 1 = 0 := by linarith
      have hy0 : σ 0 1 ≠ 0 := fun h0 => hne (by
        ext i j
        fin_cases i <;> fin_cases j <;> simp [hx, hz, hy, h0])
      have := sqp (c * (σ 0 0 - σ 1 1) + 2 * d * σ 0 1) (by rw [hv]; simp [hd.ne', hy0])
      linarith
    · have := mul_pos hq (sqp _ hv)
      linarith
  · have := mul_pos hp (sqp _ hu)
    linarith
```

## Every value in the interval occurs

For load n = (1, 0) and m = (0, 1) the family has e(n, n) = a and e(n, m) = b. Given a number ν in (−1, 1), choose a = 1, b = −ν, c = (1 + ν)/2, d = 1. Then a + b = 1 − ν > 0, and the last condition (1 + ν)²/2 < 1 + ν holds because 0 < 1 + ν < 2. The ratio −b/a equals ν, so the interval is exactly the range of values over all admissible tensors, even among those with all index symmetries.

```lean
/-- For every `ν` strictly between -1 and 1, the compliance with constants
`1, -ν, (1 + ν)/2, 1` has the index symmetries, is fourfold invariant and positive definite,
and its Poisson ratio along the axes is `ν`. -/
theorem poisson_bounds_witness {ν : ℝ} (h1 : -1 < ν) (h2 : ν < 1) :
    HasSymmetries (squareCompliance 1 (-ν) ((1 + ν) / 2) 1) ∧
      IsFourfold (squareCompliance 1 (-ν) ((1 + ν) / 2) 1) ∧
      PosDefSym (squareCompliance 1 (-ν) ((1 + ν) / 2) 1) ∧
      poisson (squareCompliance 1 (-ν) ((1 + ν) / 2) 1) ![1, 0] ![0, 1] = ν := by
  obtain ⟨a, b, c⟩ := square_admissible (a := 1) (b := -ν) (c := (1 + ν) / 2) (d := 1)
    (by linarith) one_pos (by nlinarith)
  refine ⟨a, b, c, ?_⟩
  simp [poisson, normalStrain, strain, uniaxial, squareCompliance, Fin.sum_univ_two]
```

The end points show where strictness comes from. The biaxial energies for s = ±1 can be written

    Q(n⊗n ± m⊗m) = 2 e(n, n) (1 ∓ ν),

which in this example are 2(1 − ν) and 2(1 + ν). As ν → 1 the equibiaxial stress produces no change of area, and as ν → −1 the pure shear stress diag(1, −1) produces no strain of its own shape. At either end point a nonzero stress has Q = 0, which positive definiteness excludes.

## A stable sheet with ν = 2

Without the quarter-turn invariance the upper bound fails. Take an orthotropic tensor with S_0000 = 1, S_1111 = 9, S_0011 = −2, S_0101 = 1 and no normal–shear coupling; the two axes differ in stiffness.

```lean
/-- Orthotropic compliance with `S1111 = 1`, `S2222 = 9`, `S1122 = -2`, `S1212 = 1`. -/
def orthoCompliance : Tensor4 :=
  ![![![![1, 0], ![0, -2]], ![![0, 1], ![1, 0]]],
    ![![![0, 1], ![1, 0]], ![![-2, 0], ![0, 9]]]]
```

For symmetric σ,

    Q = σ_00² − 4 σ_00 σ_11 + 9 σ_11² + 4 σ_01²
      = (σ_00 − 2 σ_11)² + 5 σ_11² + 4 σ_01².

If Q ≤ 0, each square vanishes (`hz`, `h0`, `hw`) and σ = 0, so the tensor is positive definite. For load (1, 0) and transverse direction (0, 1) the ratio is −S_1100/S_0000 = 2.

```lean
/-- The orthotropic compliance has the index symmetries and is positive definite, and its
Poisson ratio along the axes is 2. -/
theorem ortho_poisson_two : HasSymmetries orthoCompliance ∧ PosDefSym orthoCompliance ∧
    poisson orthoCompliance ![1, 0] ![0, 1] = 2 := by
  refine ⟨fun i j k l => ?_, fun σ hs hne => ?_, ?_⟩
  · fin_cases i <;> fin_cases j <;> fin_cases k <;> fin_cases l <;> simp [orthoCompliance]
  · have hy : σ 1 0 = σ 0 1 := hs.apply 0 1
    have sqp : ∀ t : ℝ, t ≠ 0 → 0 < t ^ 2 := fun t ht => by positivity
    have e : energy orthoCompliance σ
        = (σ 0 0 - 2 * σ 1 1) ^ 2 + 5 * σ 1 1 ^ 2 + 4 * σ 0 1 ^ 2 := by
      simp [energy, strain, orthoCompliance, Fin.sum_univ_two, hy]
      ring
    have t1 := sq_nonneg (σ 0 0 - 2 * σ 1 1)
    have t2 := sq_nonneg (σ 1 1)
    have t3 := sq_nonneg (σ 0 1)
    by_contra hneg
    rw [e, not_lt] at hneg
    have hz : σ 1 1 = 0 := by by_contra h; linarith [sqp _ h]
    have h0 : σ 0 1 = 0 := by by_contra h; linarith [sqp _ h]
    have hw : σ 0 0 - 2 * σ 1 1 = 0 := by by_contra h; linarith [sqp _ h]
    have hx : σ 0 0 = 0 := by linarith
    apply hne
    ext i j
    fin_cases i <;> fin_cases j <;> simp [hx, hz, hy, h0]
  · simp [poisson, normalStrain, strain, uniaxial, orthoCompliance, Fin.sum_univ_two]

end

end FourfoldPoisson
```

```lean
#print axioms FourfoldPoisson.poisson_bounds
#print axioms FourfoldPoisson.poisson_symm
#print axioms FourfoldPoisson.ortho_poisson_two
```

```
'FourfoldPoisson.poisson_bounds' depends on axioms: [propext, Classical.choice, Quot.sound]
'FourfoldPoisson.poisson_symm' depends on axioms: [propext, Classical.choice, Quot.sound]
'FourfoldPoisson.ortho_poisson_two' depends on axioms: [propext, Classical.choice, Quot.sound]
```
